import Mathlib

/-!
# Drain current and saturation voltage of a p-channel MOSFET with velocity saturation

Holes drift from source to drain in a silicon MOSFET; voltages are positive magnitudes. At field E their velocity is mE/(1 + E/Eₛ) up to Eₛ = 2s/m and s above it, with low-field mobility m and saturation velocity s. The mobile charge is proportional to 1 − V/b, where V is the channel voltage measured from the source and b is the voltage at which this charge law reaches zero. The current is the same all along the channel.

a is the bulk-charge factor, t the thermal voltage k_BT/q, z the channel voltage in the weak-inversion exponential, u the drain-source voltage, and p is Eₛ times the channel length. us = pb/(p + b) is the saturation voltage, at which the drain field reaches Eₛ. Currents are divided by m × gate capacitance per area × width/length × effective gate overdrive.
-/

open Real

namespace DrainCurrentAndSaturationVoltageOf

/-- At the field 2s/m, the low-field branch of the velocity law gives exactly the saturation velocity s. -/
theorem velocity_at_saturation_field_eq_saturation_velocity (m s : ℝ) (hm : 0 < m) (hs : 0 < s) :
    m * (2 * s / m) / (1 + 2 * s / m * m / (2 * s)) = s := by
  field_simp
  ring

/-- The exponential exp(−az/(2t)) has the slope −a/(2t) with respect to the channel voltage z at the source, z = 0. -/
theorem deriv_weak_inversion_exponential_at_source (a t : ℝ) (ha : 0 < a) (ht : 0 < t) :
    deriv (fun z ↦ exp ((-a) * z / (2 * t))) 0 = (-a) / (2 * t) := by
  have hder : HasDerivAt (fun z ↦ exp ((-a) * z / (2 * t))) _ 0 :=
    (((hasDerivAt_id' _).const_mul (-a)).div_const (2 * t)).exp
  rw [hder.deriv]
  norm_num

/-- At the saturation voltage, the scaled current integrated over the channel equals the scaled local current of holes moving at the saturation velocity at the drain. -/
theorem integrated_current_eq_local_drain_current_at_saturation (b p us : ℝ) (hb : 0 < b) (hp : 0 < p) (eus : us = p * b / (p + b)) :
    us * (1 - us / (2 * b)) / (1 + us / p) = p / 2 * (1 - us / b) := by
  subst eus
  field_simp
  ring

/-- The difference between (1 − u/b)(p + u) and 2u − u²/b, which compares the drain field with the saturation field, is linear in the drain-source voltage u and equals p − u(1 + p/b). -/
theorem drain_field_condition_difference_is_linear (u b p : ℝ) (hu : 0 < u) (hb : 0 < b) (hp : 0 < p) :
    (1 - u / b) * (p + u) - 2 * u + u ^ 2 / b = p - u * (1 + p / b) := by
  ring

/-- At the saturation voltage, the scaled drain current equals half the saturation voltage. -/
theorem scaled_saturation_current_eq_half_saturation_voltage (b p us : ℝ) (hb : 0 < b) (hp : 0 < p) (eus : us = p * b / (p + b)) :
    us * (1 - us / (2 * b)) / (1 + us / p) = us / 2 := by
  subst eus
  field_simp
  ring

end DrainCurrentAndSaturationVoltageOf
